import Mathlib

/-!
# Kalman gain for a drifting aluminium flux

The flux of an Al effusion cell follows a random walk with step variance Qs; a monitor reads it with error variance Rs. Steps and reading errors have mean zero and are uncorrelated with each other and with the starting error. Each prediction is updated by adding the gain L times the difference between reading and prediction. The prediction-error variance P then becomes (1 − L)²P + L²Rs + Qs, whose minimum over L is P·Rs/(P + Rs) + Qs. For a constant gain 0 < L < 2, the variance settles at V(L) = (L²Rs + Qs)/(L(2 − L)). A numerical example takes P = 4 and Rs = 12 in units of Qs. In the drift-free case (Qs = 0), x stands for the number of readings already used, treated as a positive real number.
-/

open Real

namespace KalmanGainForADriftingAluminium

/-- For a prediction variance of 4 and a reading variance of 12, in units of the step variance, the next prediction variance 4(1 − L)² + 12L² + 1 at a positive gain L equals 16(L − 1/4)² + 4. -/
theorem example_next_variance_completed_square (L : ℝ) (hL : 0 < L) :
    4 * (1 - L) ^ 2 + 12 * L ^ 2 + 1 = 16 * (L - 1 / 4) ^ 2 + 4 := by
  ring

/-- For positive Qs and Rs and a positive gain L ≠ 2, the expression V(L) for the steady variance at constant gain has the derivative dV/dL = 2(L²Rs + Qs·L − Qs)/(L²(2 − L)²). -/
theorem derivative_of_steady_variance_with_respect_to_gain (Qs Rs L : ℝ) (hQs : 0 < Qs) (hRs : 0 < Rs) (hL : 0 < L) (hne : L * (2 - L) ≠ 0)
    (hne1 : L ^ 2 * (2 - L) ^ 2 ≠ 0) :
    deriv (fun L ↦ (L ^ 2 * Rs + Qs) / (L * (2 - L))) L = 2 * (L ^ 2 * Rs + Qs * L - Qs) / (L ^ 2 * (2 - L) ^ 2) := by
  have hder : HasDerivAt (fun L ↦ (L ^ 2 * Rs + Qs) / (L * (2 - L))) _ L :=
    ((((hasDerivAt_id' _).fun_pow 2).mul_const Rs).add_const Qs).fun_div ((hasDerivAt_id' _).fun_mul ((hasDerivAt_id' _).const_sub 2)) hne
  rw [hder.deriv]
  ring

/-- Without drift, the optimal update P ↦ P·Rs/(P + Rs) takes the prediction variance Rs/x to Rs/(x + 1), for positive Rs and x. -/
theorem drift_free_variance_update (Rs x : ℝ) (hRs : 0 < Rs) (hx : 0 < x) :
    Rs / x * Rs / (Rs / x + Rs) = Rs / (x + 1) := by
  field_simp
  ring

end KalmanGainForADriftingAluminium
